import Mathlib

/-!
# Germanium uptake by amorphous silicon: exchange balance and growth-time slopes

An amorphous Ge film supplies atoms to an amorphous Si film. Ge and Si atoms swap between adjacent atomic planes with randomly occupied sites, at an exchange rate that is the same in both directions. c1 and c2 are the Ge atomic fractions of two adjacent planes, c1 on the source side.

Exchange is taken to be far faster in Ge-rich than in Si-rich surroundings. To leading order, the converted depth then grows linearly in time at first and parabolically later. q is the interface speed divided by its initial value K. The converted depth is 1/q − q in units of X*, the depth at which the linear and parabolic laws give equal speeds. With time in units of X*/K, the full growth law has the slope 1/q of time against depth, and the sum of the linear-law and parabolic-law times has the slope 1 + 1/q − q.
-/

open Real

namespace GermaniumUptakeByAmorphousSiliconExchange

/-- The Ge transfer from the first plane to the second minus the reverse transfer, per unit exchange rate, equals the difference of their Ge fractions. -/
theorem net_exchange_eq_fraction_difference (c1 c2 : ℝ) (hc1 : 0 < c1) (hc2 : 0 < c2) :
    c1 * (1 - c2) - c2 * (1 - c1) = c1 - c2 := by
  ring

/-- The slope of the summed linear-law and parabolic-law times, divided by the slope 1/q of the full growth law, equals 1 + q − q². -/
theorem summed_to_full_time_slope_ratio (q : ℝ) (hq : 0 < q) :
    (1 + 1 / q - q) * q = 1 + q - q ^ 2 := by
  field_simp
  ring

end GermaniumUptakeByAmorphousSiliconExchange
